import Mathlib

/-!
# Spectral density of a damped tuning mode: two-mode, Ohmic and Debye forms

Two electronic states are tuned linearly, with slopes k1 and k2, by a harmonic mode of frequency W and dimensionless coordinate Q (ħ = 1). Apart from constant offsets, their diabatic potentials are W·Q²/2+k1·Q and W·Q²/2+k2·Q; Eᵣ is the reorganisation energy. The mode couples to lattice oscillators.

One resonant oscillator, with mass-weighted coupling et·W, gives two spectral lines at frequencies vm = √(W²+et²/4)−et/2 and vp = √(W²+et²/4)+et/2. They carry the fractions vp/(vp+vm) and vm/(vp+vm) of Eᵣ, respectively.

Ohmic friction with constant G gives, at frequency w, the spectral density J = 2Eᵣ·W²·G·w/((W²−w²)²+G²·w²). Its Debye form is J_D = 2Eᵣ·wc·w/(wc²+w²), with cutoff wc = W²/G. The detuning is ξ = w−W²/w, and P(η) = 2G/(π(G²+η²)) weights the two-line spectrum of splitting η.

These expressions are taken as given, and the theorems take all variables positive.
-/

open Real

namespace SpectralDensityOfADampedTuning

/-- After the shift Q → Q − (k1+k2)/(2W), the potential of state 2 is W·Q²/2 plus the linear term (k2−k1)·Q/2 and the constant −(k2²−k1²)/(4W) − (k1+k2)²/(8W). -/
theorem shifted_potential_of_state_two (W Q k1 k2 : ℝ) (hW : 0 < W) (hQ : 0 < Q) (hk1 : 0 < k1) (hk2 : 0 < k2) :
    W * (Q - (k1 + k2) / (2 * W)) ^ 2 / 2 + k2 * (Q - (k1 + k2) / (2 * W)) = W * Q ^ 2 / 2 + (k2 - k1) * Q / 2 - (k2 ^ 2 - k1 ^ 2) / (4 * W) - (k1 + k2) ^ 2 / (8 * W) := by
  field_simp
  ring

/-- After the shift Q → Q − (k1+k2)/(2W), the potential of state 1 is W·Q²/2 plus the linear term −(k2−k1)·Q/2 and the constant (k2²−k1²)/(4W) − (k1+k2)²/(8W). -/
theorem shifted_potential_of_state_one (W Q k1 k2 : ℝ) (hW : 0 < W) (hQ : 0 < Q) (hk1 : 0 < k1) (hk2 : 0 < k2) :
    W * (Q - (k1 + k2) / (2 * W)) ^ 2 / 2 + k1 * (Q - (k1 + k2) / (2 * W)) = W * Q ^ 2 / 2 - (k2 - k1) * Q / 2 + (k2 ^ 2 - k1 ^ 2) / (4 * W) - (k1 + k2) ^ 2 / (8 * W) := by
  field_simp
  ring

/-- The potential of state 2 at Q = −k1/W, the minimum of state 1, minus its value at its own minimum Q = −k2/W, equals (k2−k1)²/(2W). -/
theorem reorganisation_energy_from_slopes (W k1 k2 : ℝ) (hW : 0 < W) (hk1 : 0 < k1) (hk2 : 0 < k2) :
    W * ((-k1) / W) ^ 2 / 2 + k2 * ((-k1) / W) - (W * ((-k2) / W) ^ 2 / 2 + k2 * ((-k2) / W)) = (k2 - k1) ^ 2 / (2 * W) := by
  field_simp
  ring

/-- In the two-mode model, the fraction vp/(vp+vm) of the reorganisation energy carried by the lower line equals W²/(vm²+W²). -/
theorem lower_line_share_of_reorganisation_energy (W et vm vp : ℝ) (hW : 0 < W) (het : 0 < et) (hne : vp + vm ≠ 0)
    (hne1 : vm ^ 2 + W ^ 2 ≠ 0) (evm : vm = √(W ^ 2 + et ^ 2 / 4) - et / 2)
    (evp : vp = √(W ^ 2 + et ^ 2 / 4) + et / 2) :
    vp / (vp + vm) = W ^ 2 / (vm ^ 2 + W ^ 2) := by
  subst evp evm
  grind

/-- The mean square frequency of the two lines, weighted by their fractions of the reorganisation energy, equals W² for every splitting et > 0. -/
theorem two_mode_mean_square_frequency (W et vm vp : ℝ) (hW : 0 < W) (het : 0 < et) (hne : vp + vm ≠ 0)
    (evm : vm = √(W ^ 2 + et ^ 2 / 4) - et / 2) (evp : vp = √(W ^ 2 + et ^ 2 / 4) + et / 2) :
    (vm * vp ^ 2 + vp * vm ^ 2) / (vp + vm) = W ^ 2 := by
  subst evp evm
  grind

/-- The area π·w·W²/(w²+W²) of a two-mode line at frequency w, per unit Eᵣ, multiplied by the derivative dξ/dw of the detuning, equals π·W²/w. -/
theorem line_area_times_detuning_derivative (W w : ℝ) (hW : 0 < W) (hw : 0 < w) :
    π * w * W ^ 2 / (w ^ 2 + W ^ 2) * deriv (fun w ↦ w - W ^ 2 / w) w = π * W ^ 2 / w := by
  have hder : HasDerivAt (fun w ↦ w - W ^ 2 / w) _ w :=
    (hasDerivAt_id' _).fun_sub ((hasDerivAt_const _ (W ^ 2)).fun_div (hasDerivAt_id' _) (by positivity))
  rw [hder.deriv]
  field_simp
  ring

/-- The weight P evaluated at the detuning ξ = w − W²/w, multiplied by π·W²/w, equals the Ohmic spectral density J/Eᵣ. -/
theorem ohmic_density_from_weight_at_detuning (W w G : ℝ) (hW : 0 < W) (hw : 0 < w) (hG : 0 < G)
    (hne : G ^ 2 + (w - W ^ 2 / w) ^ 2 ≠ 0) (hne1 : (W ^ 2 - w ^ 2) ^ 2 + G ^ 2 * w ^ 2 ≠ 0) :
    π * W ^ 2 / w * (2 / π) * G / (G ^ 2 + (w - W ^ 2 / w) ^ 2) = 2 * W ^ 2 * G * w / ((W ^ 2 - w ^ 2) ^ 2 + G ^ 2 * w ^ 2) := by
  field_simp
  ring

/-- With the friction constant equal to et, the product w·J/Eᵣ takes the value 2W²/et at w = W. -/
theorem frequency_times_ohmic_density_at_resonance (W et : ℝ) (hW : 0 < W) (het : 0 < et) (hne : (W ^ 2 - W ^ 2) ^ 2 + et ^ 2 * W ^ 2 ≠ 0) :
    2 * W ^ 2 * et * W ^ 2 / ((W ^ 2 - W ^ 2) ^ 2 + et ^ 2 * W ^ 2) = 2 * W ^ 2 / et := by
  field_simp
  ring

/-- With W² written as wc·G, the Ohmic spectral density J/Eᵣ equals 2·wc·w/((wc − w²/G)² + w²). -/
theorem ohmic_density_in_terms_of_cutoff (w G wc : ℝ) (hw : 0 < w) (hG : 0 < G) (hwc : 0 < wc)
    (hne : (wc * G - w ^ 2) ^ 2 + G ^ 2 * w ^ 2 ≠ 0)
    (hne1 : (wc - w ^ 2 / G) ^ 2 + w ^ 2 ≠ 0) :
    2 * wc * G * G * w / ((wc * G - w ^ 2) ^ 2 + G ^ 2 * w ^ 2) = 2 * wc * w / ((wc - w ^ 2 / G) ^ 2 + w ^ 2) := by
  field_simp

/-- The ratio J_D/J of the Debye form to the Ohmic spectral density equals 1 + [w²/(wc²+w²)]·(w²−2W²)/G², where wc = W²/G. -/
theorem debye_to_ohmic_ratio (W w G : ℝ) (hW : 0 < W) (hw : 0 < w) (hG : 0 < G)
    (hne : 2 * W ^ 2 * G * w / ((W ^ 2 - w ^ 2) ^ 2 + G ^ 2 * w ^ 2) ≠ 0)
    (hne1 : (W ^ 2 - w ^ 2) ^ 2 + G ^ 2 * w ^ 2 ≠ 0) :
    2 * (W ^ 2 / G) * w / (W ^ 4 / G ^ 2 + w ^ 2) / (2 * W ^ 2 * G * w / ((W ^ 2 - w ^ 2) ^ 2 + G ^ 2 * w ^ 2)) = 1 + w ^ 2 / (W ^ 4 / G ^ 2 + w ^ 2) * (w ^ 2 - 2 * W ^ 2) / G ^ 2 := by
  field_simp
  ring

/-- Under the substitution η = W²/w, the transformed weight −P(η)·dη/dw equals (2/π)·wc/(wc²+w²) with wc = W²/G, which is J_D/(π·w·Eᵣ). -/
theorem weight_takes_debye_form_under_substitution (W w G : ℝ) (hW : 0 < W) (hw : 0 < w) (hG : 0 < G) :
    (-2) * G / (π * (G ^ 2 + (W ^ 2 / w) ^ 2)) * deriv (fun w ↦ W ^ 2 / w) w = 2 / π * (W ^ 2 / G) / ((W ^ 2 / G) ^ 2 + w ^ 2) := by
  have hder : HasDerivAt (fun w ↦ W ^ 2 / w) _ w :=
    (hasDerivAt_const _ (W ^ 2)).fun_div (hasDerivAt_id' _) (by positivity)
  rw [hder.deriv]
  field_simp
  ring

end SpectralDensityOfADampedTuning
